import Mathlib

/-!
# Electron collection from a field-free layer behind a back-illuminated silicon pixel

Electrons born at depth zs diffuse, with uniform diffusion coefficient Ds, through a field-free p-type silicon layer of thickness ds. Their excess density n is small compared with the hole density. The depth xs runs from the back surface (xs = 0), where Ds·n′ = Ss·n with recombination velocity Ss, to the absorbing depletion edge (xs = ds), where n = 0. Without bulk recombination, the probability of collection at that edge is Ps = (1 + Ss·zs/Ds)/(1 + Ss·ds/Ds), which the theorems take as given. Both lsym and ls denote the extrapolation length Ds/Ss. With a bulk lifetime τ, the diffusion length is Ls = √(Ds·τ), and the density is proportional to u = ls·cosh(xs/Ls) + Ls·sinh(xs/Ls) for xs < zs and to v = sinh((ds − xs)/Ls) for xs > zs. Primes denote derivatives with respect to xs. All parameters are positive.
-/

open Real

namespace ElectronCollectionFromAFieldFree

/-- In terms of the extrapolation length lsym = Ds/Ss, the collection probability equals (zs + lsym)/(ds + lsym). -/
theorem collection_probability_in_terms_of_extrapolation_length (Ss Ds ds zs Ps lsym : ℝ) (hSs : 0 < Ss) (hDs : 0 < Ds) (hds : 0 < ds) (hzs : 0 < zs)
    (ePs : Ps = (1 + Ss * zs / Ds) / (1 + Ss * ds / Ds)) (elsym : lsym = Ds / Ss) :
    Ps = (zs + lsym) / (ds + lsym) := by
  subst elsym ePs
  field_simp
  ring

/-- Doubling the diffusion coefficient gives the same collection probability as halving the surface recombination velocity. -/
theorem doubling_diffusion_coefficient_equals_halving_recombination_velocity (Ss Ds ds zs : ℝ) (hSs : 0 < Ss) (hDs : 0 < Ds) (hds : 0 < ds) (hzs : 0 < zs) :
    (1 + Ss * zs / (2 * Ds)) / (1 + Ss * ds / (2 * Ds)) = (1 + Ss / 2 * zs / Ds) / (1 + Ss / 2 * ds / Ds) := by
  ring

/-- The logarithmic derivative of the collection probability with respect to the surface recombination velocity is ∂ln Ps/∂ln Ss = −lsym·(ds − zs)/((zs + lsym)(ds + lsym)). -/
theorem log_derivative_of_collection_wrt_recombination_velocity (Ss Ds ds zs Ps lsym : ℝ) (hSs : 0 < Ss) (hDs : 0 < Ds) (hds : 0 < ds) (hzs : 0 < zs)
    (ePs : Ps = (1 + Ss * zs / Ds) / (1 + Ss * ds / Ds)) (elsym : lsym = Ds / Ss) :
    Ss * deriv (fun Ss ↦ (1 + Ss * zs / Ds) / (1 + Ss * ds / Ds)) Ss / Ps = (-lsym) * (ds - zs) / ((zs + lsym) * (ds + lsym)) := by
  subst elsym ePs
  have hder : HasDerivAt (fun Ss ↦ (1 + Ss * zs / Ds) / (1 + Ss * ds / Ds)) _ Ss :=
    ((((hasDerivAt_id' _).mul_const zs).div_const Ds).const_add 1).fun_div ((((hasDerivAt_id' _).mul_const ds).div_const Ds).const_add 1) (by positivity)
  rw [hder.deriv]
  field_simp
  ring

/-- The logarithmic derivative of the collection probability with respect to the diffusion coefficient is ∂ln Ps/∂ln Ds = lsym·(ds − zs)/((zs + lsym)(ds + lsym)). -/
theorem log_derivative_of_collection_wrt_diffusion_coefficient (Ss Ds ds zs Ps lsym : ℝ) (hSs : 0 < Ss) (hDs : 0 < Ds) (hds : 0 < ds) (hzs : 0 < zs)
    (ePs : Ps = (1 + Ss * zs / Ds) / (1 + Ss * ds / Ds)) (elsym : lsym = Ds / Ss) :
    Ds * deriv (fun Ds ↦ (1 + Ss * zs / Ds) / (1 + Ss * ds / Ds)) Ds / Ps = lsym * (ds - zs) / ((zs + lsym) * (ds + lsym)) := by
  subst elsym ePs
  have hder : HasDerivAt (fun Ds ↦ (1 + Ss * zs / Ds) / (1 + Ss * ds / Ds)) _ Ds :=
    (((hasDerivAt_const _ (Ss * zs)).fun_div (hasDerivAt_id' _) (by positivity)).const_add 1).fun_div (((hasDerivAt_const _ (Ss * ds)).fun_div (hasDerivAt_id' _) (by positivity)).const_add 1) (by positivity)
  rw [hder.deriv]
  field_simp
  ring

/-- At fixed birth depth, the logarithmic derivative of the collection probability with respect to the layer thickness is ∂ln Ps/∂ln ds = −ds/(ds + lsym). -/
theorem log_derivative_of_collection_wrt_layer_thickness (Ss Ds ds zs Ps lsym : ℝ) (hSs : 0 < Ss) (hDs : 0 < Ds) (hds : 0 < ds) (hzs : 0 < zs)
    (ePs : Ps = (1 + Ss * zs / Ds) / (1 + Ss * ds / Ds)) (elsym : lsym = Ds / Ss) :
    ds * deriv (fun ds ↦ (1 + Ss * zs / Ds) / (1 + Ss * ds / Ds)) ds / Ps = (-ds) / (ds + lsym) := by
  subst elsym ePs
  have hder : HasDerivAt (fun ds ↦ (1 + Ss * zs / Ds) / (1 + Ss * ds / Ds)) _ ds :=
    (hasDerivAt_const _ (1 + Ss * zs / Ds)).fun_div ((((hasDerivAt_id' _).const_mul Ss).div_const Ds).const_add 1) (by positivity)
  rw [hder.deriv]
  field_simp
  ring

/-- The logarithmic derivative of the collection probability with respect to the birth depth is ∂ln Ps/∂ln zs = zs/(zs + lsym). -/
theorem log_derivative_of_collection_wrt_birth_depth (Ss Ds ds zs Ps lsym : ℝ) (hSs : 0 < Ss) (hDs : 0 < Ds) (hds : 0 < ds) (hzs : 0 < zs)
    (ePs : Ps = (1 + Ss * zs / Ds) / (1 + Ss * ds / Ds)) (elsym : lsym = Ds / Ss) :
    zs * deriv (fun zs ↦ (1 + Ss * zs / Ds) / (1 + Ss * ds / Ds)) zs / Ps = zs / (zs + lsym) := by
  subst elsym ePs
  have hder : HasDerivAt (fun zs ↦ (1 + Ss * zs / Ds) / (1 + Ss * ds / Ds)) _ zs :=
    ((((hasDerivAt_id' _).const_mul Ss).div_const Ds).const_add 1).div_const (1 + Ss * ds / Ds)
  rw [hder.deriv]
  field_simp
  ring

/-- The profile u = ls·cosh(xs/Ls) + Ls·sinh(xs/Ls) satisfies the back-surface boundary condition ls·u′(0) = u(0). -/
theorem back_profile_satisfies_surface_boundary_condition (ls Ls : ℝ) (hls : 0 < ls) (hLs : 0 < Ls) :
    ls * deriv (fun xs ↦ ls * cosh (xs / Ls) + Ls * sinh (xs / Ls)) 0 = ls * cosh (0 / Ls) + Ls * sinh (0 / Ls) := by
  have hder : HasDerivAt (fun xs ↦ ls * cosh (xs / Ls) + Ls * sinh (xs / Ls)) _ 0 :=
    (((hasDerivAt_id' _).div_const Ls).cosh.const_mul ls).fun_add (((hasDerivAt_id' _).div_const Ls).sinh.const_mul Ls)
  rw [hder.deriv]
  simp only [Real.sinh_eq, Real.cosh_eq, Real.tanh_eq_sinh_div_cosh]
  field_simp
  ring

/-- The profile v = sinh((ds − xs)/Ls) has slope −1/Ls at the depletion edge xs = ds. -/
theorem front_profile_slope_at_depletion_edge (ds Ls : ℝ) (hds : 0 < ds) (hLs : 0 < Ls) :
    deriv (fun xs ↦ sinh ((ds - xs) / Ls)) ds = (-1) / Ls := by
  have hder : HasDerivAt (fun xs ↦ sinh ((ds - xs) / Ls)) _ ds :=
    (((hasDerivAt_id' _).const_sub ds).div_const Ls).sinh
  rw [hder.deriv]
  norm_num

end ElectronCollectionFromAFieldFree
